import Mathlib

/-!
# Removing a cubic term from the on-site potential of a liquid-vapour lattice model

A lattice model of a liquid-vapour critical point has a reduced density s on each site, a bond term unaffected by uniform shifts of s, and the on-site potential V(s) = −hs + (r/2)s² + (w/3)s³ + (u/4)s⁴ with u > 0. The field h stands for chemical potential and r for temperature. The symmetric model (w = 0) is assumed to be critical at h = 0, r = r₀. Put a = w/(3u) and let φ = s + a be the shifted density.

In the theorems, sv is s, pv is φ, aa is a, rz is r₀, and hh, rr, uu are the parameters h, r, u of V. The cubic parameter w appears as 3 * uu * aa. Both theorems are polynomial identities for V at one site.
-/

open Real

namespace RemovingACubicTermFromThe

/-- Substituting s = φ − a, with w = 3ua, turns the potential into ha + ra²/2 − 3ua⁴/4 − gφ + (r − 3ua²)φ²/2 + uφ⁴/4, where g = h + ra − 2ua³. No cubic term in φ remains. -/
theorem density_shift_cancels_cubic_term (pv rr hh aa uu : ℝ) (huu : 0 < uu) :
    (-hh) * (pv - aa) + rr * (pv - aa) ^ 2 / 2 + 3 * uu * aa * (pv - aa) ^ 3 / 3 + uu * (pv - aa) ^ 4 / 4 = hh * aa + rr * aa ^ 2 / 2 - 3 * uu * aa ^ 4 / 4 - (hh + rr * aa - 2 * uu * aa ^ 3) * pv + (rr - 3 * uu * aa ^ 2) * pv ^ 2 / 2 + uu * pv ^ 4 / 4 := by
  ring

/-- With w = 3ua, r = r₀ + 3ua² and h = −r₀a − ua³, the potential V(s) equals the symmetric potential (w = 0, h = 0, r = r₀) evaluated at s + a, minus the constant r₀a²/2 + ua⁴/4. -/
theorem retuned_potential_eq_shifted_symmetric_potential_up_to_constant (sv rz aa uu : ℝ) (huu : 0 < uu) :
    (-((-rz) * aa - uu * aa ^ 3)) * sv + (rz + 3 * uu * aa ^ 2) * sv ^ 2 / 2 + 3 * uu * aa * sv ^ 3 / 3 + uu * sv ^ 4 / 4 = rz * (sv + aa) ^ 2 / 2 + uu * (sv + aa) ^ 4 / 4 - rz * aa ^ 2 / 2 - uu * aa ^ 4 / 4 := by
  ring

end RemovingACubicTermFromThe
